import Mathlib

/-!
# Heat balance of a greased InGaAs/InP wafer in a heated plasma etch

A model InGaAs/InP wafer with a single temperature t (absolute) is greased to a carrier at temperature s while a plasma etches InP. It loses heat only through the grease, at the flux w(t − s), where w is the cooling coefficient. Ions deposit the heat flux Qi. Reactants are not depleted, and the etch flux is proportional to the Arrhenius factor exp(−A/t), where A = E/k is the activation energy divided by Boltzmann's constant. The reaction heat flux is B·exp(−A/t), with B = H·n·v₀·exp(A/T₀); here H is the reaction heat per formula unit, n the density of formula units, and v₀ the etch speed at the reference temperature T₀. The net heating, Qi + B·exp(−A/t) − w(t − s), equals the heat capacity per area times the rate of temperature rise. A, B, Qi, s and w are positive and independent of t. Derivatives are with respect to t.
-/

open Real

namespace HeatBalanceOfAGreasedIngaas

/-- At positive temperature t, the temperature derivative of the Arrhenius factor exp(−A/t) is A/t² times the factor itself. -/
theorem arrhenius_factor_derivative (t A : ℝ) (ht : 0 < t) (hA : 0 < A) :
    deriv (fun t ↦ exp ((-A) / t)) t = A / t ^ 2 * exp ((-A) / t) := by
  have hder : HasDerivAt (fun t ↦ exp ((-A) / t)) _ t :=
    ((hasDerivAt_const _ (-A)).fun_div (hasDerivAt_id' _) (by positivity)).exp
  rw [hder.deriv]
  ring

/-- The temperature derivative of the net heating is −w(1 − g), where g = B·A·exp(−A/t)/(w·t²) is the slope of the reaction heat flux divided by the cooling coefficient. -/
theorem net_heating_slope (t A B Qi s w : ℝ) (ht : 0 < t) (hA : 0 < A) (hB : 0 < B) (hQi : 0 < Qi) (hs : 0 < s)
    (hw : 0 < w) :
    deriv (fun t ↦ Qi + B * exp ((-A) / t) - w * (t - s)) t = (-w) * (1 - B * A * exp ((-A) / t) / (w * t ^ 2)) := by
  have hder : HasDerivAt (fun t ↦ Qi + B * exp ((-A) / t) - w * (t - s)) _ t :=
    ((((hasDerivAt_const _ (-A)).fun_div (hasDerivAt_id' _) (by positivity)).exp.const_mul B).const_add Qi).fun_sub (((hasDerivAt_id' _).sub_const s).const_mul w)
  rw [hder.deriv]
  field_simp
  ring

/-- Let hₛ(t) = (Qi + B·exp(−A/t))/(t − s) be the cooling coefficient that balances the heat input at a wafer temperature t ≠ s. Then (t − s) times the temperature derivative of hₛ equals the slope of the reaction heat flux, (B·A/t²)·exp(−A/t), minus hₛ(t). -/
theorem steady_cooling_coefficient_slope_relation (t A B Qi s : ℝ) (ht : 0 < t) (hA : 0 < A) (hB : 0 < B) (hQi : 0 < Qi) (hs : 0 < s)
    (hne : t - s ≠ 0) :
    (t - s) * deriv (fun t ↦ (Qi + B * exp ((-A) / t)) / (t - s)) t = B * A / t ^ 2 * exp ((-A) / t) - (Qi + B * exp ((-A) / t)) / (t - s) := by
  have hder : HasDerivAt (fun t ↦ (Qi + B * exp ((-A) / t)) / (t - s)) _ t :=
    ((((hasDerivAt_const _ (-A)).fun_div (hasDerivAt_id' _) (by positivity)).exp.const_mul B).const_add Qi).fun_div ((hasDerivAt_id' _).sub_const s) hne
  rw [hder.deriv]
  field_simp
  ring

end HeatBalanceOfAGreasedIngaas
